import Mathlib

/-!
# Slope of the coupled cluster amplitude update for two separated H₂ molecules

Two noninteracting H₂ molecules in a minimal basis are treated with coupled cluster doubles. In the reference determinant, each has its bonding orbital doubly occupied. For one molecule, d > 0 is the diagonal energy of the doubly occupied antibonding configuration above the bonding one, and k > 0 is the coupling between the two. The variable z is that molecule's double-excitation amplitude: the population of the excitation divided by the reference population. The step size u > 0 has the dimension of inverse energy.

Resetting the energy shift at each step to k times the sum of both molecules' amplitudes keeps the reference population constant. The deterministic population update then becomes z ↦ z − u(k + dz − kz²). Its fixed points are the roots (d ± √(d² + 4k²))/(2k) of the linked coupled cluster equation k + dz − kz² = 0.
-/

open Real

namespace SlopeOfTheCoupledClusterAmplitude

/-- At the upper root z = (d + √(d² + 4k²))/(2k), the derivative of the amplitude update with respect to z is 1 + u√(d² + 4k²). -/
theorem update_slope_at_upper_root (k d u : ℝ) (hk : 0 < k) (hd : 0 < d) (hu : 0 < u) :
    deriv (fun z ↦ z - u * (k + d * z - k * z ^ 2)) ((d + √(d ^ 2 + 4 * k ^ 2)) / (2 * k)) = 1 + u * √(d ^ 2 + 4 * k ^ 2) := by
  have hder : HasDerivAt (fun z ↦ z - u * (k + d * z - k * z ^ 2)) _ ((d + √(d ^ 2 + 4 * k ^ 2)) / (2 * k)) :=
    (hasDerivAt_id' _).fun_sub (((((hasDerivAt_id' _).const_mul d).const_add k).fun_sub (((hasDerivAt_id' _).fun_pow 2).const_mul k)).const_mul u)
  rw [hder.deriv]
  grind

/-- At the lower root z = (d − √(d² + 4k²))/(2k), the derivative of the amplitude update with respect to z is 1 − u√(d² + 4k²). -/
theorem update_slope_at_lower_root (k d u : ℝ) (hk : 0 < k) (hd : 0 < d) (hu : 0 < u) :
    deriv (fun z ↦ z - u * (k + d * z - k * z ^ 2)) ((d - √(d ^ 2 + 4 * k ^ 2)) / (2 * k)) = 1 - u * √(d ^ 2 + 4 * k ^ 2) := by
  have hder : HasDerivAt (fun z ↦ z - u * (k + d * z - k * z ^ 2)) _ ((d - √(d ^ 2 + 4 * k ^ 2)) / (2 * k)) :=
    (hasDerivAt_id' _).fun_sub (((((hasDerivAt_id' _).const_mul d).const_add k).fun_sub (((hasDerivAt_id' _).fun_pow 2).const_mul k)).const_mul u)
  rw [hder.deriv]
  grind

end SlopeOfTheCoupledClusterAmplitude
